import Mathlib

/-!
# Two clamped plates joined by a thin liquid film

Two identical elastic plates lie one above the other, clamped at the same end and free at the other. A thin liquid film holds them together from a certain distance onwards. Slopes are small, so the curvature of a plate is the second derivative of its displacement with respect to the position x, measured along the plates from the clamps. Displacements of both plates count as positive upwards.

The symbols a and b are the curvatures of the lower and the upper plate at the same x. The length d is the gap between the plates at rest, and s is the distance from the clamps to the start of the joined part. Between the clamps and the joined part, the gap is reduced by D(x) = d(3x²/s² − 2x³/s³).
-/

open Real

namespace TwoClampedPlatesJoinedByA

/-- The sum of the squared curvatures of the two plates equals half the sum of two squares: that of the curvatures' sum and that of their difference. -/
theorem sum_sq_curvatures_eq_half_sq_sum_add_sq_diff (a b : ℝ) :
    a ^ 2 + b ^ 2 = ((a + b) ^ 2 + (a - b) ^ 2) / 2 := by
  ring

/-- At x = s, where the joined part begins, the gap reduction D equals the rest gap d. -/
theorem gap_reduction_at_joined_part_eq_rest_gap (s d : ℝ) (hs : 0 < s) (hd : 0 < d) :
    d * (3 * s ^ 2 / s ^ 2 - 2 * s ^ 3 / s ^ 3) = d := by
  field_simp
  ring

end TwoClampedPlatesJoinedByA
